import Mathlib

/-!
# Fuoss and Bjerrum ion association constants: algebra and calculus steps

Ions of charges z₊e and z₋e obey classical statistics in a continuum solvent of relative permittivity εr at temperature T. In Fuoss's model, a point anion inside a cation (a uniformly surface-charged sphere of radius s, with permittivity εr inside too) forms a contact pair. Outside, the linearised Poisson–Boltzmann equation holds, with inverse Debye length k.

Set A = |z₊z₋|e²/(4πε₀k_BT), with k_B Boltzmann's constant, and w = 1/εr. Then l = A·w is the separation at which the unscreened Coulomb energy has magnitude k_BT, and B = l/s is the unscreened contact energy's magnitude over k_BT.

The Fuoss association constant is K = (4π/3)s³exp(B), taken in a fixed volume unit inside logarithms. For B > 2, Bjerrum's constant integrates 4πr²exp(l/r) over the ion separation r from s to l/2. It equals 4πl³J(B), where J(B) integrates exp(t)/t⁴ from 2 to B.
-/

open Real

namespace FuossAndBjerrumIonAssociationConstants

/-- The magnitude of the screened contact energy in units of k_BT, B/(1 + k·s), equals the unscreened contact term B minus the screening term B·k·s/(1 + k·s). -/
theorem screened_contact_energy_splits_into_contact_and_screening_terms (s k B : ℝ) (hs : 0 < s) (hk : 0 < k) (hB : 0 < B) :
    B / (1 + k * s) = B - B * k * s / (1 + k * s) := by
  field_simp
  ring

/-- At fixed A and radius s, the derivative of the logarithm of the Fuoss constant (4π/3)s³exp(A·w/s) with respect to the inverse relative permittivity w is A/s. -/
theorem log_fuoss_constant_slope_in_inverse_permittivity (s A w : ℝ) (hs : 0 < s) (hA : 0 < A) (hw : 0 < w) :
    deriv (fun w ↦ log (4 * π * s ^ 3 / 3 * exp (A * w / s))) w = A / s := by
  have hder : HasDerivAt (fun w ↦ log (4 * π * s ^ 3 / 3 * exp (A * w / s))) _ w :=
    ((((hasDerivAt_id' _).const_mul A).div_const s).exp.const_mul (4 * π * s ^ 3 / 3)).log (by positivity)
  rw [hder.deriv]
  field_simp

/-- The radial weight r²exp(l/r) in Bjerrum's integral has derivative (2r − l)·exp(l/r) with respect to the ion separation r. -/
theorem derivative_of_bjerrum_radial_weight (r l : ℝ) (hr : 0 < r) (hl : 0 < l) :
    deriv (fun r ↦ r ^ 2 * exp (l / r)) r = (2 * r - l) * exp (l / r) := by
  have hder : HasDerivAt (fun r ↦ r ^ 2 * exp (l / r)) _ r :=
    ((hasDerivAt_id' _).fun_pow 2).fun_mul ((hasDerivAt_const _ l).fun_div (hasDerivAt_id' _) (by positivity)).exp
  rw [hder.deriv]
  field_simp
  ring

/-- For B > 0, the function exp(B)/B⁴, which is the integrand of J evaluated at B, has derivative (exp(B)/B⁴)·(1 − 4/B) with respect to B. -/
theorem derivative_of_reduced_bjerrum_integrand (B : ℝ) (hB : 0 < B) :
    deriv (fun B ↦ exp B / B ^ 4) B = exp B / B ^ 4 * (1 - 4 / B) := by
  have hder : HasDerivAt (fun B ↦ exp B / B ^ 4) _ B :=
    (hasDerivAt_id' _).exp.fun_div ((hasDerivAt_id' _).fun_pow 4) (by positivity)
  rw [hder.deriv]
  field_simp
  ring

end FuossAndBjerrumIonAssociationConstants
